import Mathlib

/-!
# Etching of a flat release channel by reaction and diffusion

A germanium layer between inert walls is etched from one edge, leaving a flat channel. Reagent diffuses through the resting liquid with coefficient Ds, from number density cs at the mouth to the end face. The face consumes ks times the local reagent density per area and time, where ks is a constant velocity. Each etched volume consumes ns reagent molecules per unit volume.

Lf is the channel length at time ts, starting from zero length at time zero, if the density profile is steady at each instant. This is the limit of small cs/ns.

For finite cs/ns, the reagent density relative to cs is expanded in powers of cs/ns at a given channel length. There, ell is the channel length times ks/Ds.
-/

open Real

namespace EtchingOfAFlatReleaseChannel

/-- For the channel length Lf, ns times the growth rate equals cs divided by the sum of the reaction resistance 1/ks and the diffusion resistance Lf/Ds. -/
theorem reagent_flux_eq_density_over_sum_of_resistances (Ds ks cs ns ts Lf : ℝ) (hDs : 0 < Ds) (hks : 0 < ks) (hcs : 0 < cs) (hns : 0 < ns)
    (hts : 0 < ts) (hne : 1 / ks + Lf / Ds ≠ 0)
    (eLf : Lf = √((Ds / ks) ^ 2 + 2 * Ds * cs * ts / ns) - Ds / ks) :
    ns * deriv (fun ts ↦ √((Ds / ks) ^ 2 + 2 * Ds * cs * ts / ns) - Ds / ks) ts = cs / (1 / ks + Lf / Ds) := by
  subst eLf
  have hder : HasDerivAt (fun ts ↦ √((Ds / ks) ^ 2 + 2 * Ds * cs * ts / ns) - Ds / ks) _ ts :=
    (((((hasDerivAt_id' _).const_mul (2 * Ds * cs)).div_const ns).const_add ((Ds / ks) ^ 2)).sqrt (by positivity)).sub_const (Ds / ks)
  rw [hder.deriv]
  field_simp
  ring

/-- The logarithmic derivative of the channel length with respect to the logarithm of time is (ℓ + 2)/(2(ℓ + 1)), where ℓ = Lf·ks/Ds. -/
theorem log_sensitivity_of_length_to_time (Ds ks cs ns ts Lf : ℝ) (hDs : 0 < Ds) (hks : 0 < ks) (hcs : 0 < cs) (hns : 0 < ns)
    (hts : 0 < ts) (hne : Lf ≠ 0) (hne1 : 2 * (Lf * ks / Ds + 1) ≠ 0)
    (eLf : Lf = √((Ds / ks) ^ 2 + 2 * Ds * cs * ts / ns) - Ds / ks) :
    ts * deriv (fun ts ↦ √((Ds / ks) ^ 2 + 2 * Ds * cs * ts / ns) - Ds / ks) ts / Lf = (Lf * ks / Ds + 2) / (2 * (Lf * ks / Ds + 1)) := by
  subst eLf
  have hder : HasDerivAt (fun ts ↦ √((Ds / ks) ^ 2 + 2 * Ds * cs * ts / ns) - Ds / ks) _ ts :=
    (((((hasDerivAt_id' _).const_mul (2 * Ds * cs)).div_const ns).const_add ((Ds / ks) ^ 2)).sqrt (by positivity)).sub_const (Ds / ks)
  rw [hder.deriv]
  grind

/-- The logarithmic derivative of the channel length with respect to the logarithm of the diffusion coefficient is ℓ/(2(1 + ℓ)), where ℓ = Lf·ks/Ds. -/
theorem log_sensitivity_of_length_to_diffusion_coefficient (Ds ks cs ns ts Lf : ℝ) (hDs : 0 < Ds) (hks : 0 < ks) (hcs : 0 < cs) (hns : 0 < ns)
    (hts : 0 < ts) (hne : Lf ≠ 0) (hne1 : 2 * (1 + Lf * ks / Ds) ≠ 0)
    (eLf : Lf = √((Ds / ks) ^ 2 + 2 * Ds * cs * ts / ns) - Ds / ks) :
    Ds * deriv (fun Ds ↦ √((Ds / ks) ^ 2 + 2 * Ds * cs * ts / ns) - Ds / ks) Ds / Lf = Lf * ks / Ds / (2 * (1 + Lf * ks / Ds)) := by
  subst eLf
  have hder : HasDerivAt (fun Ds ↦ √((Ds / ks) ^ 2 + 2 * Ds * cs * ts / ns) - Ds / ks) _ Ds :=
    (((((hasDerivAt_id' _).div_const ks).fun_pow 2).fun_add (((((hasDerivAt_id' _).const_mul 2).mul_const cs).mul_const ts).div_const ns)).sqrt (by positivity)).fun_sub ((hasDerivAt_id' _).div_const ks)
  rw [hder.deriv]
  grind

/-- The first-order coefficient of the relative reagent density, taken at the end face, simplifies to −((1 + ell)³ − 1)/(3(1 + ell)⁴). -/
theorem first_order_density_correction_at_end_face (ell : ℝ) (hell : 0 < ell) :
    ell ^ 3 / (6 * (1 + ell) ^ 3) - ell * (1 + ell + ell ^ 2 / 2 + ell ^ 3 / 6) / (1 + ell) ^ 4 = (-((1 + ell) ^ 3 - 1)) / (3 * (1 + ell) ^ 4) := by
  field_simp
  ring

end EtchingOfAFlatReleaseChannel
